import Mathlib

/-!
# Algebraic steps in a shell model of the two-electron correlation energy

A model of the correlation energy of a two-electron ion such as Li⁺ assumes that each orbital (n, l, m) with n ≥ 2 lowers the energy by an additive increment A/(n−1/2)^p. Here A is a positive constant, and the exponent p is 6 or, more generally, exceeds 3. Shell n holds n² orbitals, with l = 0, …, n−1.

Keeping the shells n ≤ X leaves an error δ = M + R. The missing-l part M comes from omitted orbitals with l ≥ X, the radial part R from those with l < X. For large X, δ/R tends to (p−1)/(p−3); this limit is taken as given.

A variant model has increments A(l+1/2)/(n−1/2)⁷. Its factors l+1/2, summed over shell n, give the weight n(4n²−1)/6.

The theorems treat the shell number n and the exponent p as real numbers.
-/

open Real

namespace AlgebraicStepsInAShellModel

/-- For n > 0, the number n² of orbitals in shell n equals (n−1/2)² + (n−1/2) + 1/4. -/
theorem shell_orbital_count_in_powers_of_shifted_shell_number (n : ℝ) (hn : 0 < n) :
    n ^ 2 = (n - 1 / 2) ^ 2 + (n - 1 / 2) + 1 / 4 := by
  ring

/-- For a positive exponent p ≠ 3, the expression (p−1)/(p−3) − 1 equals 2/(p−3). For p > 3 this expression is the limiting ratio of the missing-l part to the radial part, δ/R − 1. -/
theorem limiting_error_ratio_sub_one_eq_two_div_exponent_sub_three (p : ℝ) (hp : 0 < p) (hne : p - 3 ≠ 0) :
    (p - 1) / (p - 3) - 1 = 2 / (p - 3) := by
  field_simp
  ring

/-- For n > 0, the weight n(4n²−1)/6 of shell n in the variant model equals [4(n−1/2)³ + 6(n−1/2)² + 2(n−1/2)]/6. -/
theorem variant_shell_weight_in_powers_of_shifted_shell_number (n : ℝ) (hn : 0 < n) :
    n * (4 * n ^ 2 - 1) / 6 = (4 * (n - 1 / 2) ^ 3 + 6 * (n - 1 / 2) ^ 2 + 2 * (n - 1 / 2)) / 6 := by
  ring

end AlgebraicStepsInAShellModel
